import Mathlib

/-!
# Gaussian exponents and the transfer recurrence for a three-electron integral

Three electrons at positions r₁, r₂, r₃ carry origin-centred Gaussians with bra-plus-ket exponents zt (electrons 1, 2) and et (electron 3). Put u = r₁−r₂ and R = (r₁+r₂)/2; x1, x2, x3, X are the x components of r₁, r₂, r₃, R. The kernel is exp(−gs·u²)/r₁₃, with r₁₃ = |r₁−r₃|. Replacing gs by gs·(1+ε·exp(−ks·R²)) adds, at first order in ε, this kernel times −ε·gs·u²·exp(−ks·R²).

At ε = 0 the exponentials combine into W = exp(−pp·R²−qq·u²−et·r₃²), with pp = 2·zt and qq = zt/2+gs. Under normalised W, bb, sg, ta, vv are the variances of one Cartesian component of u/2, r₁, r₃, r₁−r₃, respectively. Nf, Jf, Tf are the integrals of W/r₁₃ times 1, x1·X, x1·x3, respectively. The closed forms of these variances and integrals are taken as hypotheses. The parameters zt, et, gs, ks, pp, qq are positive.
-/

open Real

namespace GaussianExponentsAndTheTransferRecurrence

/-- In the x part of the Gaussian exponent of electrons 1 and 2, adding ks·X² is the same as raising zt by ks/2 and lowering the correlation exponent gs by ks/4. -/
theorem pair_centre_gaussian_shifts_exponents (x1 x2 gs ks zt : ℝ) (hgs : 0 < gs) (hks : 0 < ks) (hzt : 0 < zt) :
    zt * (x1 ^ 2 + x2 ^ 2) + gs * (x1 - x2) ^ 2 + ks * ((x1 + x2) / 2) ^ 2 = (zt + ks / 2) * (x1 ^ 2 + x2 ^ 2) + (gs - ks / 4) * (x1 - x2) ^ 2 := by
  ring

/-- The x part of the Gaussian exponent of electrons 1 and 2, correlation factor included, separates into X² with coefficient 2·zt and (x1−x2)² with coefficient zt/2+gs. -/
theorem pair_exponent_separates_into_centre_and_relative_parts (x1 x2 gs zt : ℝ) (hgs : 0 < gs) (hzt : 0 < zt) :
    zt * (x1 ^ 2 + x2 ^ 2) + gs * (x1 - x2) ^ 2 = 2 * zt * ((x1 + x2) / 2) ^ 2 + (zt / 2 + gs) * (x1 - x2) ^ 2 := by
  ring

/-- The closed forms of the three integrals at ε = 0 satisfy Nf − 2·pp·Jf = 2·et·Tf, the transfer recurrence without a source term. -/
theorem closed_forms_satisfy_source_free_transfer_recurrence (pp qq et bb sg ta vv Nf Jf Tf : ℝ) (hpp : 0 < pp) (hqq : 0 < qq) (het : 0 < et)
    (ebb : bb = 1 / (8 * qq)) (esg : sg = 1 / (2 * pp) + bb) (eta : ta = 1 / (2 * et))
    (evv : vv = sg + ta) (eNf : Nf = √2 * π ^ 4 / ((√(pp * qq * et)) ^ 3 * √vv))
    (eJf : Jf = Nf * (1 - sg / (3 * vv)) / (2 * pp)) (eTf : Tf = Nf * sg * ta / (3 * vv)) :
    Nf - pp * 2 * Jf = 2 * et * Tf := by
  subst eTf eJf eNf evv eta esg ebb
  field_simp
  ring

/-- For the closed forms at ε = 0, the term 2·et·Tf of the recurrence is the fraction sg/(3·vv) of Nf. -/
theorem transferred_term_fraction_eq_variance_ratio (pp qq et bb sg ta vv Nf Tf : ℝ) (hpp : 0 < pp) (hqq : 0 < qq) (het : 0 < et)
    (ebb : bb = 1 / (8 * qq)) (esg : sg = 1 / (2 * pp) + bb) (eta : ta = 1 / (2 * et))
    (evv : vv = sg + ta) (eNf : Nf = √2 * π ^ 4 / ((√(pp * qq * et)) ^ 3 * √vv))
    (eTf : Tf = Nf * sg * ta / (3 * vv)) :
    2 * et * Tf / Nf = sg / (3 * vv) := by
  subst eTf eNf evv eta esg ebb
  field_simp

end GaussianExponentsAndTheTransferRecurrence
